import Mathlib

/-!
# Vacuum fluctuations and radiation reaction in the spontaneous decay of a two-level atom

A two-level atom with energy ħω₀Sz couples to a field initially in its vacuum state. The premises are electric-dipole coupling and the rotating-wave and Markov approximations. G is the spontaneous decay rate Γ, tt is the time, and sz is ⟨Sz⟩, half the excited-state population minus half the ground-state population. In the Heisenberg equation for Sz, normally ordered products of atomic and field operators carry the weight w and antinormally ordered ones the weight 1 − w; w = 1 is normal ordering and w = 1/2 symmetric ordering. The rate d⟨Sz⟩/dt splits into a vacuum-fluctuation share −2(1 − w)·G·sz, due to the free field, and a radiation-reaction share −G·(1/2 + (2w − 1)·sz), due to the atom's own field. These two expressions are taken as given. For an atom excited at time zero, ⟨Sz⟩ is exp(−G·tt) − 1/2.
-/

open Real

namespace VacuumFluctuationsAndRadiationReactionIn

/-- For a positive decay rate G and a positive ordering weight w, the vacuum-fluctuation and radiation-reaction shares add up to −G·(sz + 1/2), which does not depend on w. -/
theorem sum_of_vacuum_and_reaction_shares_independent_of_ordering (G sz w : ℝ) (hG : 0 < G) (hw : 0 < w) :
    (-2) * (1 - w) * G * sz - G * (1 / 2 + (2 * w - 1) * sz) = (-G) * (sz + 1 / 2) := by
  ring

/-- For a positive decay rate G, the function ⟨Sz⟩ = exp(−G·tt) − 1/2 satisfies the rate equation d⟨Sz⟩/dt = −G·(⟨Sz⟩ + 1/2) at every positive time tt. -/
theorem exponential_decay_satisfies_rate_equation (G tt : ℝ) (hG : 0 < G) (htt : 0 < tt) :
    deriv (fun tt ↦ exp ((-G) * tt) - 1 / 2) tt = (-G) * (exp ((-G) * tt) - 1 / 2 + 1 / 2) := by
  have hder : HasDerivAt (fun tt ↦ exp ((-G) * tt) - 1 / 2) _ tt :=
    ((hasDerivAt_id' _).const_mul (-G)).exp.sub_const (1 / 2)
  rw [hder.deriv]
  ring

end VacuumFluctuationsAndRadiationReactionIn
